import Mathlib

/-!
# Entropy of Solution and Solubility Slope of Antimony in Silicon

A silicon crystal holds dissolved antimony beside a solid antimony-rich precipitate of fixed composition, at fixed pressure. The solution is dilute, with antimony placed at random on equivalent lattice sites. T is the temperature, kb the Boltzmann constant and x the fraction of lattice sites occupied by antimony. Hh and Sh are the heat and entropy of solution per antimony atom, Sh without the part from the choice of sites. Dissolving one atom at site fraction x changes the free energy by Hh − T·Sh + kb·T·log x, with Hh and Sh constant.

When the heat of solution varies with temperature, Hh and Sh are the values at the reference temperature T1, and cc is the constant heat-capacity difference, dΔH/dT, of the heat of solution ΔH. The logarithm of the equilibrium site fraction is then ΔS(T)/kb − ΔH(T)/(kb·T), and −T²·d/dT is the derivative with respect to 1/T.
-/

open Real

namespace EntropyOfSolutionAndSolubilitySlope

/-- The entropy of solution per antimony atom, taken as minus the temperature derivative of the free energy of solution at fixed site fraction x, is Sh − kb·log x. -/
theorem entropy_of_solution_at_fixed_site_fraction (x T Hh Sh kb : ℝ) (hx : 0 < x) (hT : 0 < T) (hHh : 0 < Hh) (hSh : 0 < Sh) (hkb : 0 < kb) :
    -deriv (fun T ↦ Hh - T * Sh + kb * T * log x) T = Sh - kb * log x := by
  have hder : HasDerivAt (fun T ↦ Hh - T * Sh + kb * T * log x) _ T :=
    (((hasDerivAt_id' _).mul_const Sh).const_sub Hh).fun_add (((hasDerivAt_id' _).const_mul kb).mul_const (log x))
  rw [hder.deriv]
  ring

/-- For a heat of solution that changes linearly with temperature, the slope of the logarithm of the equilibrium site fraction against 1/T is minus the heat of solution at T, divided by kb. -/
theorem solubility_slope_with_temperature_dependent_heat (T T1 Hh Sh kb cc : ℝ) (hT : 0 < T) (hT1 : 0 < T1) (hHh : 0 < Hh) (hSh : 0 < Sh)
    (hkb : 0 < kb) (hcc : 0 < cc) :
    (-T ^ 2) * deriv (fun T ↦ (Sh + cc * log (T / T1)) / kb - (Hh + cc * (T - T1)) / (kb * T)) T = (-(Hh + cc * (T - T1))) / kb := by
  have hder : HasDerivAt (fun T ↦ (Sh + cc * log (T / T1)) / kb - (Hh + cc * (T - T1)) / (kb * T)) _ T :=
    ((((((hasDerivAt_id' _).div_const T1).log (by positivity)).const_mul cc).const_add Sh).div_const kb).fun_sub (((((hasDerivAt_id' _).sub_const T1).const_mul cc).const_add Hh).fun_div ((hasDerivAt_id' _).const_mul kb) (by positivity))
  rw [hder.deriv]
  field_simp
  ring

end EntropyOfSolutionAndSolubilitySlope
